import Mathlib

/-!
# Error sensitivities of dielectric loss and amplifier noise in a piezoelectric accelerometer

A piezoelectric accelerometer has proof mass mm and resonance frequencies fa (electrodes shorted) and fb (electrodes open). Its capacitance below resonance, with the mass free to move, is ct. At frequencies p and r, far below resonance, the one-sided input-referred acceleration noise densities are u and v.

The film's dielectric loss tangent at constant strain, tf, is small and independent of frequency, as are stiffness, coupling and clamped capacitance. This loss is the transducer's only loss and gives classical thermal noise at th, the Boltzmann constant times temperature. A charge amplifier holds the electrode voltage at zero and adds independent white charge noise of one-sided density wf.

The relative sensitivity of y to x is (x/y)·∂y/∂x, with the other readings fixed. The abbreviation bs is fb²/(fb² − fa²).
-/

open Real

namespace ErrorSensitivitiesOfDielectricLossAnd

/-- The relative sensitivity of the constant-strain loss tangent to the proof mass is 1. -/
theorem loss_tangent_sensitivity_to_mass (th p r u v mm fa fb tf : ℝ) (hth : 0 < th) (hp : 0 < p) (hr : 0 < r) (hu : 0 < u)
    (hv : 0 < v) (hmm : 0 < mm) (hfa : 0 < fa) (hfb : 0 < fb)
    (hne : (r - p) * 8 * π * th * fa ^ 4 ≠ 0) (hne1 : tf ≠ 0)
    (etf : tf = mm * p * r * (u - v) * (fb ^ 2 - fa ^ 2) / ((r - p) * 8 * π * th * fa ^ 4)) :
    mm * deriv (fun mm ↦ mm * p * r * (u - v) * (fb ^ 2 - fa ^ 2) / ((r - p) * 8 * π * th * fa ^ 4)) mm / tf = 1 := by
  subst etf
  have hder : HasDerivAt (fun mm ↦ mm * p * r * (u - v) * (fb ^ 2 - fa ^ 2) / ((r - p) * 8 * π * th * fa ^ 4)) _ mm :=
    (((((hasDerivAt_id' _).mul_const p).mul_const r).mul_const (u - v)).mul_const (fb ^ 2 - fa ^ 2)).div_const ((r - p) * 8 * π * th * fa ^ 4)
  rw [hder.deriv]
  grind

/-- The relative sensitivity of the constant-strain loss tangent to the acceleration noise density u is u/(u − v). -/
theorem loss_tangent_sensitivity_to_first_noise_reading (th p r u v mm fa fb tf : ℝ) (hth : 0 < th) (hp : 0 < p) (hr : 0 < r) (hu : 0 < u)
    (hv : 0 < v) (hmm : 0 < mm) (hfa : 0 < fa) (hfb : 0 < fb)
    (hne : (r - p) * 8 * π * th * fa ^ 4 ≠ 0) (hne1 : tf ≠ 0) (hne2 : u - v ≠ 0)
    (etf : tf = mm * p * r * (u - v) * (fb ^ 2 - fa ^ 2) / ((r - p) * 8 * π * th * fa ^ 4)) :
    u * deriv (fun u ↦ mm * p * r * (u - v) * (fb ^ 2 - fa ^ 2) / ((r - p) * 8 * π * th * fa ^ 4)) u / tf = u / (u - v) := by
  subst etf
  have hder : HasDerivAt (fun u ↦ mm * p * r * (u - v) * (fb ^ 2 - fa ^ 2) / ((r - p) * 8 * π * th * fa ^ 4)) _ u :=
    ((((hasDerivAt_id' _).sub_const v).const_mul (mm * p * r)).mul_const (fb ^ 2 - fa ^ 2)).div_const ((r - p) * 8 * π * th * fa ^ 4)
  rw [hder.deriv]
  grind

/-- The relative sensitivity of the constant-strain loss tangent to the acceleration noise density v is −v/(u − v). -/
theorem loss_tangent_sensitivity_to_second_noise_reading (th p r u v mm fa fb tf : ℝ) (hth : 0 < th) (hp : 0 < p) (hr : 0 < r) (hu : 0 < u)
    (hv : 0 < v) (hmm : 0 < mm) (hfa : 0 < fa) (hfb : 0 < fb)
    (hne : (r - p) * 8 * π * th * fa ^ 4 ≠ 0) (hne1 : tf ≠ 0) (hne2 : u - v ≠ 0)
    (etf : tf = mm * p * r * (u - v) * (fb ^ 2 - fa ^ 2) / ((r - p) * 8 * π * th * fa ^ 4)) :
    v * deriv (fun v ↦ mm * p * r * (u - v) * (fb ^ 2 - fa ^ 2) / ((r - p) * 8 * π * th * fa ^ 4)) v / tf = (-v) / (u - v) := by
  subst etf
  have hder : HasDerivAt (fun v ↦ mm * p * r * (u - v) * (fb ^ 2 - fa ^ 2) / ((r - p) * 8 * π * th * fa ^ 4)) _ v :=
    ((((hasDerivAt_id' _).const_sub u).const_mul (mm * p * r)).mul_const (fb ^ 2 - fa ^ 2)).div_const ((r - p) * 8 * π * th * fa ^ 4)
  rw [hder.deriv]
  grind

/-- The relative sensitivity of the constant-strain loss tangent to the open-electrode resonance frequency is 2·bs. -/
theorem loss_tangent_sensitivity_to_open_resonance (th p r u v mm fa fb bs tf : ℝ) (hth : 0 < th) (hp : 0 < p) (hr : 0 < r) (hu : 0 < u)
    (hv : 0 < v) (hmm : 0 < mm) (hfa : 0 < fa) (hfb : 0 < fb) (hne : fb ^ 2 - fa ^ 2 ≠ 0)
    (hne1 : (r - p) * 8 * π * th * fa ^ 4 ≠ 0) (hne2 : tf ≠ 0)
    (ebs : bs = fb ^ 2 / (fb ^ 2 - fa ^ 2))
    (etf : tf = mm * p * r * (u - v) * (fb ^ 2 - fa ^ 2) / ((r - p) * 8 * π * th * fa ^ 4)) :
    fb * deriv (fun fb ↦ mm * p * r * (u - v) * (fb ^ 2 - fa ^ 2) / ((r - p) * 8 * π * th * fa ^ 4)) fb / tf = 2 * bs := by
  subst etf ebs
  have hder : HasDerivAt (fun fb ↦ mm * p * r * (u - v) * (fb ^ 2 - fa ^ 2) / ((r - p) * 8 * π * th * fa ^ 4)) _ fb :=
    ((((hasDerivAt_id' _).fun_pow 2).sub_const (fa ^ 2)).const_mul (mm * p * r * (u - v))).div_const ((r - p) * 8 * π * th * fa ^ 4)
  rw [hder.deriv]
  grind

/-- The relative sensitivity of the amplifier's charge noise density to the acceleration noise density v is r·v/(r·v − p·u). -/
theorem amplifier_noise_sensitivity_to_second_noise_reading (p r u v mm ct fa fb wf : ℝ) (hp : 0 < p) (hr : 0 < r) (hu : 0 < u) (hv : 0 < v)
    (hmm : 0 < mm) (hct : 0 < ct) (hfa : 0 < fa) (hfb : 0 < fb)
    (hne : (r - p) * 4 * π ^ 2 * fa ^ 2 * fb ^ 2 ≠ 0) (hne1 : wf ≠ 0)
    (hne2 : r * v - p * u ≠ 0)
    (ewf : wf = mm * ct * (r * v - p * u) * (fb ^ 2 - fa ^ 2) / ((r - p) * 4 * π ^ 2 * fa ^ 2 * fb ^ 2)) :
    v * deriv (fun v ↦ mm * ct * (r * v - p * u) * (fb ^ 2 - fa ^ 2) / ((r - p) * 4 * π ^ 2 * fa ^ 2 * fb ^ 2)) v / wf = r * v / (r * v - p * u) := by
  subst ewf
  have hder : HasDerivAt (fun v ↦ mm * ct * (r * v - p * u) * (fb ^ 2 - fa ^ 2) / ((r - p) * 4 * π ^ 2 * fa ^ 2 * fb ^ 2)) _ v :=
    (((((hasDerivAt_id' _).const_mul r).sub_const (p * u)).const_mul (mm * ct)).mul_const (fb ^ 2 - fa ^ 2)).div_const ((r - p) * 4 * π ^ 2 * fa ^ 2 * fb ^ 2)
  rw [hder.deriv]
  grind

/-- The relative sensitivity of the amplifier's charge noise density to the acceleration noise density u is −p·u/(r·v − p·u). -/
theorem amplifier_noise_sensitivity_to_first_noise_reading (p r u v mm ct fa fb wf : ℝ) (hp : 0 < p) (hr : 0 < r) (hu : 0 < u) (hv : 0 < v)
    (hmm : 0 < mm) (hct : 0 < ct) (hfa : 0 < fa) (hfb : 0 < fb)
    (hne : (r - p) * 4 * π ^ 2 * fa ^ 2 * fb ^ 2 ≠ 0) (hne1 : wf ≠ 0)
    (hne2 : r * v - p * u ≠ 0)
    (ewf : wf = mm * ct * (r * v - p * u) * (fb ^ 2 - fa ^ 2) / ((r - p) * 4 * π ^ 2 * fa ^ 2 * fb ^ 2)) :
    u * deriv (fun u ↦ mm * ct * (r * v - p * u) * (fb ^ 2 - fa ^ 2) / ((r - p) * 4 * π ^ 2 * fa ^ 2 * fb ^ 2)) u / wf = (-p) * u / (r * v - p * u) := by
  subst ewf
  have hder : HasDerivAt (fun u ↦ mm * ct * (r * v - p * u) * (fb ^ 2 - fa ^ 2) / ((r - p) * 4 * π ^ 2 * fa ^ 2 * fb ^ 2)) _ u :=
    (((((hasDerivAt_id' _).const_mul p).const_sub (r * v)).const_mul (mm * ct)).mul_const (fb ^ 2 - fa ^ 2)).div_const ((r - p) * 4 * π ^ 2 * fa ^ 2 * fb ^ 2)
  rw [hder.deriv]
  grind

end ErrorSensitivitiesOfDielectricLossAnd
